import Mathlib

/-!
# Two-function Rayleigh–Ritz polynomial in a three-configuration model of H₂

A model of the ¹Σg⁺ states of H₂ has three orthonormal configurations: covalent C, ionic I and promoted R, with diagonal energies −Ds, 0 and Ds (Ds > 0). I couples to each of C and R with matrix element −gs (gs > 0); C and R do not couple directly. The model's second level, standing for the EF state, is E₂ = 0.

The trial space is spanned by C and χ = cos(th)·I + sin(th)·R, where th is a mixing angle, taken positive. The Hamiltonian Ĥ has matrix elements a = ⟨C|Ĥ|C⟩ = −Ds, b = ⟨C|Ĥ|χ⟩ = −gs·cos(th) and d = ⟨χ|Ĥ|χ⟩ = Ds·sin²(th) − 2·gs·sin(th)·cos(th). The two Ritz energies are the roots of the secular polynomial p(λ) = (λ − a)(λ − d) − b². With C alone, the Ritz energy is −Ds.
-/

open Real

namespace TwoFunctionRayleighRitzPolynomialIn

/-- At the one-function Ritz energy λ = −Ds, the two-function secular polynomial equals −gs²·cos²(th). -/
theorem secular_polynomial_at_one_function_energy_eq_neg_square (Ds gs th : ℝ) (hDs : 0 < Ds) (hgs : 0 < gs) (hth : 0 < th) :
    ((-Ds) - (-Ds)) * ((-Ds) - (Ds * (sin th) ^ 2 - 2 * gs * sin th * cos th)) - ((-gs) * cos th) ^ 2 = (-gs ^ 2) * (cos th) ^ 2 := by
  ring

/-- At the model's second level λ = E₂ = 0, the two-function secular polynomial equals −(Ds·sin(th) − gs·cos(th))². -/
theorem secular_polynomial_at_second_level_eq_neg_square (Ds gs th : ℝ) (hDs : 0 < Ds) (hgs : 0 < gs) (hth : 0 < th) :
    (0 - (-Ds)) * (0 - (Ds * (sin th) ^ 2 - 2 * gs * sin th * cos th)) - ((-gs) * cos th) ^ 2 = -(Ds * sin th - gs * cos th) ^ 2 := by
  ring

end TwoFunctionRayleighRitzPolynomialIn
